import Mathlib

/-!
# Neutralisation of acid by a base quencher in a photoresist

Acid and base quencher share a small, uniform region of photoresist during a bake at constant temperature. One acid neutralises one quencher, irreversibly, at the rate g · (acid density) · (quencher density) per unit volume, where g is the positive rate constant. No other process changes the amount of either species, and neither is exchanged with the surroundings.

The time since the start of the bake is t, and a is the initial number density of acid. With base in excess, d is the initial quencher density minus a, so the initial quencher density is a + d. Then rs = a/(a + d) is the initial acid-to-quencher ratio, es = exp(−g·d·t) is the factor by which this ratio has changed at time t, and hs and qs are the acid and quencher densities at time t. For equal initial densities of acid and quencher, hc is the acid density at time t.
-/

open Real

namespace NeutralisationOfAcidByABase

/-- With base in excess, the time derivative of the acid density given by d·rs·es/(1 − rs·es) is −g times the product of the acid and quencher densities. -/
theorem acid_density_satisfies_rate_equation_with_excess_base (t a d g es rs hs qs : ℝ) (ht : 0 < t) (ha : 0 < a) (hd : 0 < d) (hg : 0 < g)
    (hne : 1 - rs * es ≠ 0) (hne1 : 1 - a / (a + d) * exp ((-g) * d * t) ≠ 0)
    (ees : es = exp ((-g) * d * t)) (ers : rs = a / (a + d))
    (ehs : hs = d * rs * es / (1 - rs * es)) (eqs : qs = d / (1 - rs * es)) :
    deriv (fun t ↦ d * (a / (a + d)) * exp ((-g) * d * t) / (1 - a / (a + d) * exp ((-g) * d * t))) t = (-g) * hs * qs := by
  subst eqs ehs ers ees
  have hder : HasDerivAt (fun t ↦ d * (a / (a + d)) * exp ((-g) * d * t) / (1 - a / (a + d) * exp ((-g) * d * t))) _ t :=
    (((hasDerivAt_id' _).const_mul ((-g) * d)).exp.const_mul (d * (a / (a + d)))).fun_div ((((hasDerivAt_id' _).const_mul ((-g) * d)).exp.const_mul (a / (a + d))).const_sub 1) hne1
  rw [hder.deriv]
  field_simp
  ring

/-- With base in excess, the time derivative of the quencher density given by d/(1 − rs·es) is −g times the product of the acid and quencher densities. -/
theorem quencher_density_satisfies_rate_equation_with_excess_base (t a d g es rs hs qs : ℝ) (ht : 0 < t) (ha : 0 < a) (hd : 0 < d) (hg : 0 < g)
    (hne : 1 - rs * es ≠ 0) (hne1 : 1 - a / (a + d) * exp ((-g) * d * t) ≠ 0)
    (ees : es = exp ((-g) * d * t)) (ers : rs = a / (a + d))
    (ehs : hs = d * rs * es / (1 - rs * es)) (eqs : qs = d / (1 - rs * es)) :
    deriv (fun t ↦ d / (1 - a / (a + d) * exp ((-g) * d * t))) t = (-g) * hs * qs := by
  subst eqs ehs ers ees
  have hder : HasDerivAt (fun t ↦ d / (1 - a / (a + d) * exp ((-g) * d * t))) _ t :=
    (hasDerivAt_const _ d).fun_div ((((hasDerivAt_id' _).const_mul ((-g) * d)).exp.const_mul (a / (a + d))).const_sub 1) hne1
  rw [hder.deriv]
  field_simp
  ring

/-- The time derivative of the acid density a/(1 + g·a·t), which applies to equal initial densities of acid and quencher, is −g times the square of that density. -/
theorem acid_density_satisfies_rate_equation_at_equal_initial_densities (t a g hc : ℝ) (ht : 0 < t) (ha : 0 < a) (hg : 0 < g) (ehc : hc = a / (1 + g * a * t)) :
    deriv (fun t ↦ a / (1 + g * a * t)) t = (-g) * hc ^ 2 := by
  subst ehc
  have hder : HasDerivAt (fun t ↦ a / (1 + g * a * t)) _ t :=
    (hasDerivAt_const _ a).fun_div (((hasDerivAt_id' _).const_mul (g * a)).const_add 1) (by positivity)
  rw [hder.deriv]
  field_simp
  ring

end NeutralisationOfAcidByABase
